import Mathlib

/-!
# Si 2p thickness of a bromosilyl layer with unequal attenuation lengths

A flat, uniform bromosilyl layer of thickness d covers Si(100) with a sharp interface. Si 2p photoelectrons travel straight at angle θ from the normal and are attenuated exponentially, with attenuation length ℓ in the substrate and qℓ in the layer. Photon flux, cross section, angular distribution and detection efficiency are the same for both signals. Let L = ℓ cos θ and y = I_layer/(r·I_sub), where I_layer and I_sub are the layer and substrate line areas and r is the layer-to-substrate Si density ratio.

These premises give y = q(exp(d/(qL)) − 1), where q enters both the exponent and the prefactor. The theorems start from its inverse, d/L = q·ln(1 + y/q). The symbol x = ln(1 + y) is the reduced thickness d/L inferred assuming q = 1, so y = exp(x) − 1. Derivatives are taken with respect to q at fixed y.
-/

open Real

namespace SiPThicknessOfABromosilyl

/-- For a fixed normalized intensity ratio y > 0 and an attenuation length ratio q > 0, the derivative of the reduced thickness q·ln(1 + y/q) with respect to q is ln(1 + y/q) − y/(q + y). -/
theorem deriv_reduced_thickness_wrt_attenuation_ratio (y q : ℝ) (hy : 0 < y) (hq : 0 < q) :
    deriv (fun q ↦ q * log (1 + y / q)) q = log (1 + y / q) - y / (q + y) := by
  have hder : HasDerivAt (fun q ↦ q * log (1 + y / q)) _ q :=
    (hasDerivAt_id' _).fun_mul ((((hasDerivAt_const _ y).fun_div (hasDerivAt_id' _) (by positivity)).const_add 1).log (by positivity))
  rw [hder.deriv]
  field_simp
  ring

/-- With the prefactor q of the intensity ratio replaced by 1 and q kept in the exponent, the reduced thickness is q·ln(1 + y/1), where y = exp(x) − 1. For q > 0 and x > 0, its derivative with respect to q equals x. -/
theorem deriv_reduced_thickness_with_unit_prefactor (q x : ℝ) (hq : 0 < q) (hx : 0 < x) :
    deriv (fun q ↦ q * log (1 + (exp x - 1) / 1)) q = x := by
  have hder : HasDerivAt (fun q ↦ q * log (1 + (exp x - 1) / 1)) _ q :=
    (hasDerivAt_id' _).mul_const (log (1 + (exp x - 1) / 1))
  rw [hder.deriv]
  norm_num

end SiPThicknessOfABromosilyl
